import Mathlib

/-!
# Slab and pencil decompositions of a pruned plane-wave FFT

A wavefunction on M grid points is Fourier transformed by pp = q² processes (treated as continuous), using slabs or pencils. Pruning to the cutoff sphere leaves fractions v of the z lines and u of the y lines; unpruned, u = v = 1. Sending m complex numbers takes time a+b·m. A transpose among g processes holding m numbers each takes (g−1)(a+b·m/g). Slabs transpose v·M numbers among all processes; pencils transpose v·M, then u·M numbers, in groups of q processes. Loads are even, with no contention and no overlap of communication with arithmetic. Define Q = b·M/a and k = 5γ·w·log₂(M)/b, where γ is the time per operation and w = (1+u+v)/3, so arithmetic takes time a·Q·k/pp. T_slab and T_pencil denote total times, arithmetic plus communication, in units of the latency a.
-/

open Real

namespace SlabAndPencilDecompositionsOfA

/-- The single slab transpose among pp processes takes, in units of the latency a, the time (b·M/a)·v·(1 − 1/pp)/pp + pp − 1. -/
theorem slab_communication_time (pp v a b M : ℝ) (hpp : 0 < pp) (hv : 0 < v) (ha : 0 < a) (hb : 0 < b) (hM : 0 < M) :
    (pp - 1) * (a + b * (v * M / pp) / pp) / a = b * M / a * v * (1 - 1 / pp) / pp + pp - 1 := by
  field_simp
  ring

/-- The two pencil transposes in groups of q processes together take, in units of the latency a, the time (b·M/a)(v + u)(1 − 1/q)/q² + 2(q − 1). -/
theorem pencil_communication_time (q u v a b M : ℝ) (hq : 0 < q) (hu : 0 < u) (hv : 0 < v) (ha : 0 < a) (hb : 0 < b)
    (hM : 0 < M) :
    ((q - 1) * (a + b * (v * M / q ^ 2) / q) + (q - 1) * (a + b * (u * M / q ^ 2) / q)) / a = b * M / a * (v + u) * (1 - 1 / q) / q ^ 2 + 2 * (q - 1) := by
  field_simp
  ring

/-- On q² processes, T_slab − T_pencil = (q − 1)[q − 1 − Q(u·q − v)/q⁴], which does not contain the arithmetic parameter k. -/
theorem slab_minus_pencil_time (q u v Q k : ℝ) (hq : 0 < q) (hu : 0 < u) (hv : 0 < v) (hQ : 0 < Q) (hk : 0 < k) :
    Q * (k + v * (1 - 1 / q ^ 2)) / q ^ 2 + q ^ 2 - 1 - (Q * (k + (v + u) * (1 - 1 / q)) / q ^ 2 + 2 * (q - 1)) = (q - 1) * (q - 1 - Q * (u * q - v) / q ^ 4) := by
  field_simp
  ring

/-- Without pruning, on q² processes, T_slab − T_pencil = (q − 1)²(1 − Q/q⁴). -/
theorem unpruned_slab_minus_pencil_time (q Q k : ℝ) (hq : 0 < q) (hQ : 0 < Q) (hk : 0 < k) :
    Q * (k + (1 - 1 / q ^ 2)) / q ^ 2 + q ^ 2 - 1 - (Q * (k + 2 * (1 - 1 / q)) / q ^ 2 + 2 * (q - 1)) = (q - 1) ^ 2 * (1 - Q / q ^ 4) := by
  field_simp
  ring

/-- The factor (q − 1)/(u·q − v) of the crossover function q⁴(q − 1)/(u·q − v) has derivative (u − v)/(u·q − v)² with respect to q, wherever u·q ≠ v. -/
theorem deriv_crossover_function_factor (q u v : ℝ) (hq : 0 < q) (hu : 0 < u) (hv : 0 < v) (hne : u * q - v ≠ 0)
    (hne1 : (u * q - v) ^ 2 ≠ 0) :
    deriv (fun q ↦ (q - 1) / (u * q - v)) q = (u - v) / (u * q - v) ^ 2 := by
  have hder : HasDerivAt (fun q ↦ (q - 1) / (u * q - v)) _ q :=
    ((hasDerivAt_id' _).sub_const 1).fun_div (((hasDerivAt_id' _).const_mul u).sub_const v) hne
  rw [hder.deriv]
  ring

/-- The derivative of T_slab with respect to the process count pp, multiplied by pp², equals pp² − Q(k + v)(1 − 2c/pp), where c = v/(k + v). -/
theorem deriv_slab_time_in_process_count (pp v Q k : ℝ) (hpp : 0 < pp) (hv : 0 < v) (hQ : 0 < Q) (hk : 0 < k) :
    pp ^ 2 * deriv (fun pp ↦ Q * (k + v * (1 - 1 / pp)) / pp + pp - 1) pp = pp ^ 2 - Q * (k + v) * (1 - 2 * (v / (k + v)) / pp) := by
  have hder : HasDerivAt (fun pp ↦ Q * (k + v * (1 - 1 / pp)) / pp + pp - 1) _ pp :=
    ((((((((hasDerivAt_const _ 1).fun_div (hasDerivAt_id' _) (by positivity)).const_sub 1).const_mul v).const_add k).const_mul Q).fun_div (hasDerivAt_id' _) (by positivity)).fun_add (hasDerivAt_id' _)).sub_const 1
  rw [hder.deriv]
  field_simp
  ring

/-- On one process (pp = 1), T_slab reduces to the arithmetic term Q·k. -/
theorem slab_time_on_one_process (v Q k : ℝ) (hv : 0 < v) (hQ : 0 < Q) (hk : 0 < k) :
    Q * (k + v * (1 - 1 / 1)) / 1 + 1 - 1 = Q * k := by
  ring

/-- On one process (q = 1), T_pencil reduces to the arithmetic term Q·k. -/
theorem pencil_time_on_one_process (u v Q k : ℝ) (hu : 0 < u) (hv : 0 < v) (hQ : 0 < Q) (hk : 0 < k) :
    Q * (k + (v + u) * (1 - 1 / 1)) / 1 ^ 2 + 2 * (1 - 1) = Q * k := by
  ring

end SlabAndPencilDecompositionsOfA
